import Mathlib

/-!
# Becke–Johnson exchange potential: the uniform-gas Slater term and the two-orbital kinetic term

For one spin channel with density n and kinetic energy density τ, the Becke–Johnson exchange potential is v_S + C√(2τ/n) in Hartree atomic units, with v_S the Slater potential and C a constant.

In the uniform electron gas, kf is the Fermi wavenumber and n = kf³/(6π²). The variable x is kf times the separation of two points; j₀ = sin x/x and j1 = sin x/x² − cos x/x are spherical Bessel functions. We take as given v_S = −(36πn/kf²)∫₀^∞ j1²/x dx and the integral's value 1/4.

The Räsänen–Pittalis–Proetto form replaces τ by τ − τ_W, where τ_W = |∇n|²/(8n). For two occupied real s orbitals, u and v are their values at radius r, and du and dv their derivatives with respect to r. Then n = u² + v², 2τ = du² + dv² and 2τ_W/n = ((u·du + v·dv)/n)².
-/

open Real

namespace BeckeJohnsonExchangePotentialTheUniform

/-- For x > 0, the derivative of j₀² + j1² with respect to x equals −4·j1²/x. -/
theorem deriv_spherical_bessel_sum_of_squares (x j1 : ℝ) (hx : 0 < x) (ej1 : j1 = sin x / x ^ 2 - cos x / x) :
    deriv (fun x ↦ (sin x / x) ^ 2 + (sin x / x ^ 2 - cos x / x) ^ 2) x = (-4) * j1 ^ 2 / x := by
  subst ej1
  have hder : HasDerivAt (fun x ↦ (sin x / x) ^ 2 + (sin x / x ^ 2 - cos x / x) ^ 2) _ x :=
    (((hasDerivAt_id' _).sin.fun_div (hasDerivAt_id' _) (by positivity)).fun_pow 2).fun_add ((((hasDerivAt_id' _).sin.fun_div ((hasDerivAt_id' _).fun_pow 2) (by positivity)).fun_sub ((hasDerivAt_id' _).cos.fun_div (hasDerivAt_id' _) (by positivity))).fun_pow 2)
  rw [hder.deriv]
  grind

/-- With the density n = kf³/(6π²) and the value 1/4 inserted for the Bessel integral, the uniform-gas Slater potential −(36πn/kf²)·(1/4) equals −3·kf/(2π). -/
theorem uniform_gas_slater_prefactor_times_quarter (kf : ℝ) (hkf : 0 < kf) :
    (-36) * π * (kf ^ 3 / (6 * π ^ 2)) / kf ^ 2 * (1 / 4) = (-3) * kf / (2 * π) := by
  field_simp
  ring

/-- For two real s orbitals at a point of nonzero density, 2τ/n − 2τ_W/n equals the square of their Wronskian u·dv − v·du divided by the square of the density u² + v². -/
theorem two_orbital_kinetic_excess_eq_squared_wronskian_ratio (u v du dv : ℝ) (hne : u ^ 2 + v ^ 2 ≠ 0) (hne1 : (u ^ 2 + v ^ 2) ^ 2 ≠ 0) :
    (du ^ 2 + dv ^ 2) / (u ^ 2 + v ^ 2) - ((u * du + v * dv) / (u ^ 2 + v ^ 2)) ^ 2 = (u * dv - v * du) ^ 2 / (u ^ 2 + v ^ 2) ^ 2 := by
  field_simp
  ring

end BeckeJohnsonExchangePotentialTheUniform
